import Mathlib

/-!
# Ring gyroscope with isotropic cubic stiffness: the radial cubic and the mode shapes

Two flexural modes of a thin ring, with amplitudes x and y, share the angular frequency w and have an isotropic cubic stiffness b0: the vector X = (x, y) obeys d²X/dt² + w²X + b0·u·X = 0, where u = x² + y². The energy per unit modal mass, En = |dX/dt|²/2 + w²u/2 + b0·u²/4, is conserved, as is the angular momentum x·dy/dt − y·dx/dt, whose square is L2. Together they give (du/dt)² = 8·En·u − 4w²u² − 2·b0·u³ − 4·L2. A0 and q0 are the largest and smallest values of √u on the orbit. The expressions for L2 and En in terms of them are taken as premises.

At the angle al around the ring, the assumed mode shapes have the radial displacement xi = x·cos(2·al) + y·sin(2·al) and the tangential displacement (y·cos(2·al) − x·sin(2·al))/2.
-/

open Real

namespace RingGyroscopeWithIsotropicCubicStiffness

/-- For positive u, w, b0, A0 and q0, with L2 = A0²q0²w²(1 + b0(A0² + q0²)/(2w²)) and En the energy at the turning point u = A0², the cubic that gives (du/dt)² factors as 4w²(A0² − u)(u − q0²)(1 + b0(A0² + q0² + u)/(2w²)). -/
theorem radial_cubic_factors_at_turning_points (u w b0 A0 q0 L2 En : ℝ) (hu : 0 < u) (hw : 0 < w) (hb0 : 0 < b0) (hA0 : 0 < A0)
    (hq0 : 0 < q0)
    (eL2 : L2 = A0 ^ 2 * q0 ^ 2 * w ^ 2 * (1 + b0 * (A0 ^ 2 + q0 ^ 2) / (2 * w ^ 2)))
    (eEn : En = w ^ 2 * A0 ^ 2 / 2 + b0 * A0 ^ 4 / 4 + L2 / (2 * A0 ^ 2)) :
    8 * En * u - 4 * w ^ 2 * u ^ 2 - 2 * b0 * u ^ 3 - 4 * L2 = 4 * w ^ 2 * (A0 ^ 2 - u) * (u - q0 ^ 2) * (1 + b0 * (A0 ^ 2 + q0 ^ 2 + u) / (2 * w ^ 2)) := by
  subst eEn eL2
  field_simp
  ring

/-- For positive mode amplitudes x and y, the derivative of the tangential displacement with respect to the angle al equals minus the radial displacement xi, which is the condition for an inextensional ring. -/
theorem mode_shapes_are_inextensional (x y al xi : ℝ) (hx : 0 < x) (hy : 0 < y)
    (exi : xi = x * cos (2 * al) + y * sin (2 * al)) :
    deriv (fun al ↦ (y * cos (2 * al) - x * sin (2 * al)) / 2) al = -xi := by
  subst exi
  have hder : HasDerivAt (fun al ↦ (y * cos (2 * al) - x * sin (2 * al)) / 2) _ al :=
    ((((hasDerivAt_id' _).const_mul 2).cos.const_mul y).fun_sub (((hasDerivAt_id' _).const_mul 2).sin.const_mul x)).div_const 2
  rw [hder.deriv]
  ring

end RingGyroscopeWithIsotropicCubicStiffness
